import Mathlib

/-!
# Screened interaction and low-energy Lindhard function of the electron gas: two algebraic steps

An unpolarised three-dimensional electron gas at zero temperature responds linearly to a potential of wave number q and energy ω. Its free response, for both spins together, is the Lindhard function χ₀. Without local-field factors, the effective interaction between two electrons is v + v²χ₀/(1 − vχ₀), where v is the Coulomb interaction.

In the first theorem, vv is v and y is −χ₀, taken real and positive, as in the static case.

The second theorem uses units with ħ = 1 and electron mass m = 1/2, so that wave number p means kinetic energy p². Here w is the energy transfer ω and qq is the wave number q, both positive. Energy conservation fixes the components of the electron's initial and final wave vectors along the transferred wave vector at (w − qq²)/(2·qq) and (w + qq²)/(2·qq).
-/

open Real

namespace ScreenedInteractionAndLowEnergyLindhard

/-- For v > 0 and real χ₀ = −y < 0, the bare interaction plus the induced term, v + v²χ₀/(1 − vχ₀), equals the screened interaction v/(1 − vχ₀) of the random-phase approximation. -/
theorem bare_plus_induced_eq_rpa_screened_interaction (vv y : ℝ) (hvv : 0 < vv) (hy : 0 < y) :
    vv - vv ^ 2 * y / (1 + vv * y) = vv / (1 + vv * y) := by
  field_simp
  ring

/-- The difference of the squared final and initial wave-vector components, multiplied by −2π/(2π)³ and by π/(2q), equals −m²ω/(2πq) with m = 1/2. This is the low-energy expression for Im χ₀. -/
theorem squared_component_difference_gives_low_energy_im_lindhard_form (w qq : ℝ) (hw : 0 < w) (hqq : 0 < qq) :
    (-2) * π / (2 * π) ^ 3 * π * (((w + qq ^ 2) / (2 * qq)) ^ 2 - ((w - qq ^ 2) / (2 * qq)) ^ 2) / (2 * qq) = (-(1 / 2) ^ 2) * w / (2 * π * qq) := by
  field_simp
  ring

end ScreenedInteractionAndLowEnergyLindhard
